import Mathlib

/-!
# Sensitivity of the form factor ratio and beam polarisation to the transverse recoil polarisation

Massless electrons of longitudinal polarisation h scatter elastically by one-photon exchange from unpolarised protons of mass M at rest, at angle θ and squared momentum transfer Q². Put τ = Q²/(4M²) and 1/ε = 1 + 2(1 + τ)tan²(θ/2). The recoil proton has polarisation P_l along its momentum and P_t transverse to it in the scattering plane. Taken as premises are the formulas for the electric-to-magnetic form factor ratio, r = G_E/G_M = −K·P_t/P_l, and the beam polarisation, h = P_l(1 + b(P_t/P_l)²)/√(1 − ε²), where K = √(τ(1 + ε)/(2ε)) and b = (1 + ε)/2.

In the theorems xt is P_t, the variable of differentiation; xl is P_l; uu is u = −P_t/P_l at the point of evaluation; Ks is K; ee is ε; and bs is b. The derivatives, taken at fixed P_l and kinematics, are coefficients of first-order error propagation.
-/

open Real

namespace SensitivityOfTheFormFactorRatio

/-- For positive P_l, u and K, the derivative of the form factor ratio r = −K·P_t/P_l with respect to P_t, at P_t = −u·P_l, equals −K/P_l. -/
theorem form_factor_ratio_deriv_wrt_transverse_polarisation (xl uu Ks : ℝ) (hxl : 0 < xl) (huu : 0 < uu) (hKs : 0 < Ks) :
    deriv (fun xt ↦ (-Ks) * xt / xl) ((-uu) * xl) = (-Ks) / xl := by
  have hder : HasDerivAt (fun xt ↦ (-Ks) * xt / xl) _ ((-uu) * xl) :=
    ((hasDerivAt_id' _).const_mul (-Ks)).div_const xl
  rw [hder.deriv]
  ring

/-- For positive P_l and u, 0 < ε < 1 and b = (1 + ε)/2, the derivative of the inferred beam polarisation h = P_l(1 + b(P_t/P_l)²)/√(1 − ε²) with respect to P_t, at P_t = −u·P_l, equals −2bu/√(1 − ε²). -/
theorem beam_polarisation_deriv_wrt_transverse_polarisation (ee xl uu bs : ℝ) (hee : 0 < ee) (hxl : 0 < xl) (huu : 0 < uu) (hne : √(1 - ee ^ 2) ≠ 0)
    (ebs : bs = (1 + ee) / 2) :
    deriv (fun xt ↦ xl * (1 + (1 + ee) / 2 * (xt / xl) ^ 2) / √(1 - ee ^ 2)) ((-uu) * xl) = (-2) * bs * uu / √(1 - ee ^ 2) := by
  subst ebs
  have hder : HasDerivAt (fun xt ↦ xl * (1 + (1 + ee) / 2 * (xt / xl) ^ 2) / √(1 - ee ^ 2)) _ ((-uu) * xl) :=
    ((((((hasDerivAt_id' _).div_const xl).fun_pow 2).const_mul ((1 + ee) / 2)).const_add 1).const_mul xl).div_const (√(1 - ee ^ 2))
  rw [hder.deriv]
  field_simp
  ring

end SensitivityOfTheFormFactorRatio
